import Mathlib

/-!
# Self-correlation energy of one electron in two levels in the direct RPA

One electron of fixed spin has two real orbitals, one occupied and one empty (Hartree atomic units). Its true correlation energy is zero, but the direct random-phase approximation (RPA) gives E_c = (√(D(D + 2K)) − D − K)/2. Here D > 0 is the orbital gap and K > 0 is the Coulomb integral of the transition density ρ, the product of the orbitals, with itself.

At imaginary frequency iw, the noninteracting density response is −gw·ρ(r)ρ(r′), with gw = 2D/(w² + D²). At coupling strength lam, the RPA Dyson equation replaces gw by gw/(1 + lam·K·gw), and the excitation energy is √(D(D + 2·lam·K)). Om is this energy at lam = 1. When the transition is treated as a boson, Nb = ((D + K)/Om − 1)/2 is the mean number of excitations in the ground state. These expressions are taken as given.
-/

open Real

namespace SelfCorrelationEnergyOfOneElectron

/-- For positive w and lam, the RPA response factor gw/(1 + lam·K·gw) equals 2D/(w² + D(D + 2·lam·K)). This is the noninteracting form with D² in the denominator replaced by the squared RPA excitation energy. -/
theorem rpa_response_closed_form (D K w lam gw : ℝ) (hD : 0 < D) (hK : 0 < K) (hw : 0 < w) (hlam : 0 < lam)
    (egw : gw = 2 * D / (w ^ 2 + D ^ 2)) :
    gw / (1 + lam * K * gw) = 2 * D / (w ^ 2 + D * (D + 2 * lam * K)) := by
  subst egw
  field_simp
  ring

/-- For positive lam, the derivative of the RPA excitation energy √(D(D + 2·lam·K)) with respect to lam is K·D divided by that energy. -/
theorem excitation_energy_deriv_coupling_strength (D K lam : ℝ) (hD : 0 < D) (hK : 0 < K) (hlam : 0 < lam) :
    deriv (fun lam ↦ √(D * (D + 2 * lam * K))) lam = K * D / √(D * (D + 2 * lam * K)) := by
  have hder : HasDerivAt (fun lam ↦ √(D * (D + 2 * lam * K))) _ lam :=
    (((((hasDerivAt_id' _).const_mul 2).mul_const K).const_add D).const_mul D).sqrt (by positivity)
  rw [hder.deriv]
  ring

/-- At fixed gap D, the derivative of the RPA correlation energy with respect to the Coulomb integral K is (D/Om − 1)/2. -/
theorem correlation_energy_deriv_coulomb_integral (D K Om : ℝ) (hD : 0 < D) (hK : 0 < K) (eOm : Om = √(D * (D + 2 * K))) :
    deriv (fun K ↦ (√(D * (D + 2 * K)) - D - K) / 2) K = (D / Om - 1) / 2 := by
  subst eOm
  have hder : HasDerivAt (fun K ↦ (√(D * (D + 2 * K)) - D - K) / 2) _ K :=
    (((((((hasDerivAt_id' _).const_mul 2).const_add D).const_mul D).sqrt (by positivity)).sub_const D).fun_sub (hasDerivAt_id' _)).div_const 2
  rw [hder.deriv]
  ring

/-- At fixed K, the derivative of the RPA correlation energy with respect to the gap D equals the mean number of boson excitations Nb. -/
theorem correlation_energy_deriv_gap_eq_mean_excitation_number (D K Om Nb : ℝ) (hD : 0 < D) (hK : 0 < K) (eOm : Om = √(D * (D + 2 * K)))
    (eNb : Nb = ((D + K) / Om - 1) / 2) :
    deriv (fun D ↦ (√(D * (D + 2 * K)) - D - K) / 2) D = Nb := by
  subst eNb eOm
  have hder : HasDerivAt (fun D ↦ (√(D * (D + 2 * K)) - D - K) / 2) _ D :=
    (((((hasDerivAt_id' _).fun_mul ((hasDerivAt_id' _).add_const (2 * K))).sqrt (by positivity)).fun_sub (hasDerivAt_id' _)).sub_const K).div_const 2
  rw [hder.deriv]
  ring

/-- The expression for the RPA correlation energy, evaluated at zero gap, equals −K/2. -/
theorem correlation_energy_at_zero_gap (K : ℝ) (hK : 0 < K) :
    (√(0 * (0 + 2 * K)) - 0 - K) / 2 = (-K) / 2 := by
  norm_num

end SelfCorrelationEnergyOfOneElectron
